import Mathlib

/-!
# Small perturbations of the electron drift in a uniform semiconductor

Electrons drift towards +x through a uniform n-type sample, without diffusion or trapping. The field, counted as minus its x-component, is fixed at the cathode, x = 0. Small perturbations vary in time as exp(pt).

In the first theorem, ns and Es are the steady electron density and field, n1 and E1 their perturbations, and d scales both perturbations. The velocity is modelled as E/(1 + E²) in scaled units.

After that, x is the distance from the cathode, ell the sample length, vv the steady drift velocity, es the permittivity, J the amplitude of the total current density perturbation (positive from anode to cathode), and field the field amplitude at x. The parameter s is (ell/vv)(p + q·n₀·μ/es), with elementary charge q, donor density n₀ and differential mobility μ. For modes at constant voltage s is complex, and b is its imaginary part.
-/

open Real

namespace SmallPerturbationsOfTheElectronDrift

/-- For the velocity model E/(1 + E²), the first-order change of the electron flux (density times velocity) is the density perturbation times the steady velocity, plus the steady density times the velocity's slope and the field perturbation. -/
theorem linearized_electron_flux (ns n1 Es E1 : ℝ) (hns : 0 < ns) (hn1 : 0 < n1) (hEs : 0 < Es) (hE1 : 0 < E1)
    (hne : 1 + (Es + 0 * E1) ^ 2 ≠ 0) :
    deriv (fun d ↦ (ns + d * n1) * ((Es + d * E1) / (1 + (Es + d * E1) ^ 2))) 0 = n1 * Es / (1 + Es ^ 2) + ns * E1 * (1 - Es ^ 2) / (1 + Es ^ 2) ^ 2 := by
  have hder : HasDerivAt (fun d ↦ (ns + d * n1) * ((Es + d * E1) / (1 + (Es + d * E1) ^ 2))) _ 0 :=
    (((hasDerivAt_id' _).mul_const n1).const_add ns).fun_mul ((((hasDerivAt_id' _).mul_const E1).const_add Es).fun_div (((((hasDerivAt_id' _).mul_const E1).const_add Es).fun_pow 2).const_add 1) (by positivity))
  rw [hder.deriv]
  ring

/-- For real s > 0, the field profile J·ell/(es·vv·s)·(1 − exp(−s·x/ell)) satisfies the linearized field equation: its derivative in x plus s/ell times the field equals J/(es·vv). -/
theorem field_perturbation_satisfies_field_equation (x s ell vv es J field : ℝ) (hx : 0 < x) (hs : 0 < s) (hell : 0 < ell) (hvv : 0 < vv)
    (hes : 0 < es) (hJ : 0 < J)
    (efield : field = J * ell / (es * vv * s) * (1 - exp ((-s) * x / ell))) :
    deriv (fun x ↦ J * ell / (es * vv * s) * (1 - exp ((-s) * x / ell))) x + s / ell * field = J / (es * vv) := by
  subst efield
  have hder : HasDerivAt (fun x ↦ J * ell / (es * vv * s) * (1 - exp ((-s) * x / ell))) _ x :=
    ((((hasDerivAt_id' _).const_mul (-s)).div_const ell).exp.const_sub 1).const_mul (J * ell / (es * vv * s))
  rw [hder.deriv]
  field_simp
  ring

/-- The oscillating modes at constant voltage are found from the zeros of g(b) = b·cot b − 1 − ln(b/sin b). For b > 0 with sin b ≠ 0, the derivative of g with respect to b is −((b·cot b − 1)² + b²)/b. -/
theorem deriv_of_mode_condition_function (b : ℝ) (hb : 0 < b) (hne : sin b ≠ 0) :
    deriv (fun b ↦ b * cos b / sin b - 1 - log (b / sin b)) b = (-((b * cos b / sin b - 1) ^ 2 + b ^ 2)) / b := by
  have hder : HasDerivAt (fun b ↦ b * cos b / sin b - 1 - log (b / sin b)) _ b :=
    ((((hasDerivAt_id' _).fun_mul (hasDerivAt_id' _).cos).fun_div (hasDerivAt_id' _).sin hne).sub_const 1).fun_sub (((hasDerivAt_id' _).fun_div (hasDerivAt_id' _).sin hne).log (by positivity))
  rw [hder.deriv]
  field_simp
  ring

end SmallPerturbationsOfTheElectronDrift
